import Mathlib

/-!
# Interface roughness in a quantum well: coherence loss and deep-well wall sums

Rough interfaces scatter electrons in the two lowest subbands, 1 and 2, of a semiconductor quantum well. In coherence_loss_as_squared_difference, A and B are the roughness matrix elements within subbands 2 and 1 for the same change of in-plane wavevector, taken as real and positive.

The other theorems concern a square well of width Lw in the deep-well limit, with ħ = 1. There the band offset δU times the squared envelope ψₙ² at either wall is 2Eₙ/Lw, where Eₙ = n²E₁ is the confinement energy, and E₂₁ = E₂ − E₁ = 3E₁. In linewidth_wall_sum_from_mass_and_width, A is the confinement mass, so E₂₁ = 3π²/(2·A·Lw²). In lifetime_wall_sum_from_level_spacing, B is the ground-level energy E₁.
-/

open Real

namespace InterfaceRoughnessInAQuantumWell

/-- Half the sum of the squared matrix elements of the two subbands, minus their product, equals half the square of their difference. -/
theorem coherence_loss_as_squared_difference (A B : ℝ) (hA : 0 < A) (hB : 0 < B) :
    (A ^ 2 + B ^ 2) / 2 - A * B = (A - B) ^ 2 / 2 := by
  ring

/-- For the deep-well level spacing E₂₁, the expression 8E₂₁²/Lw², which is δU²(ψ₂² − ψ₁²)² summed over both walls, equals 18π⁴/(A²·Lw⁶). -/
theorem linewidth_wall_sum_from_mass_and_width (Lw A : ℝ) (hLw : 0 < Lw) (hA : 0 < A) :
    8 * (3 * π ^ 2 / (2 * A * Lw ^ 2)) ^ 2 / Lw ^ 2 = 18 * π ^ 4 / (A ^ 2 * Lw ^ 6) := by
  ring

/-- With the deep-well wall values 2E₁/Lw and 2·4E₁/Lw, the sum of δU²ψ₁²ψ₂² over the two walls equals 32E₂₁²/(9Lw²), where E₂₁ = 3E₁. -/
theorem lifetime_wall_sum_from_level_spacing (Lw B : ℝ) (hLw : 0 < Lw) (hB : 0 < B) :
    2 * (2 * B / Lw) * (2 * 4 * B / Lw) = 32 * (3 * B) ^ 2 / (9 * Lw ^ 2) := by
  ring

end InterfaceRoughnessInAQuantumWell
